import Mathlib

/-!
# Brillouin oscillations in picosecond ultrasonics: Fresnel factor and Doppler shift

Light of angular frequency ω enters a transparent, dispersionless film of index n. It reflects from the surface and from a strain pulse receding rigidly at speed v. ka and k are its normal wave numbers above and inside the film. bs is β = nv/c, with c the vacuum light speed; cs is cos θ, with θ the angle to the normal inside the film.

Light returned by the pulse keeps its tangential wave number and has normal wave number kᵣ and angular frequency ω − Ω, where Ω = v(k + kᵣ). ys is Ω/(βω), so ys − cs is kᵣ in units of nω/c. The Doppler formula ys = 2(cs − bs)/(1 − bs²) is a hypothesis. The two reflections beat at f_B = Ω/(2π); the leading-order Brillouin frequency is f = 2nv cos θ/λ, with λ the vacuum wavelength.
-/

open Real

namespace BrillouinOscillationsInPicosecondUltrasonicsFresnel

/-- For positive ka and k, the s-polarisation Fresnel amplitudes of the surface, a = 2ka/(ka + k) for transmission and r₀ = (ka − k)/(ka + k) for reflection, satisfy a²/ka = (1 − r₀²)/k. -/
theorem fresnel_transmission_sq_in_terms_of_reflection (k ka : ℝ) (hk : 0 < k) (hka : 0 < ka) :
    (2 * ka / (ka + k)) ^ 2 / ka = (1 - ((ka - k) / (ka + k)) ^ 2) / k := by
  field_simp
  ring

/-- With the shift given by the Doppler formula, the wave returned by the pulse satisfies the film's dispersion relation. In units of nω/c, its squared normal wave number (ys − cs)² and squared tangential wave number 1 − cs² add up to (1 − bs·ys)², which is ((ω − Ω)/ω)². -/
theorem doppler_shifted_wave_satisfies_dispersion_relation (bs cs ys : ℝ) (hbs : 0 < bs) (hcs : 0 < cs) (hne : 1 - bs ^ 2 ≠ 0)
    (eys : ys = 2 * (cs - bs) / (1 - bs ^ 2)) :
    (ys - cs) ^ 2 + 1 - cs ^ 2 = (1 - bs * ys) ^ 2 := by
  subst eys
  field_simp
  ring

/-- With the shift given by the Doppler formula, the normal wave number kᵣ of the wave returned by the pulse is [(1 + β²) cos θ − 2β]/(1 − β²) in units of nω/c. -/
theorem reflected_normal_wave_number (bs cs ys : ℝ) (hbs : 0 < bs) (hcs : 0 < cs) (hne : 1 - bs ^ 2 ≠ 0)
    (eys : ys = 2 * (cs - bs) / (1 - bs ^ 2)) :
    ys - cs = ((1 + bs ^ 2) * cs - 2 * bs) / (1 - bs ^ 2) := by
  subst eys
  field_simp
  ring

/-- With the shift given by the Doppler formula, the ratio f_B/f = ys/(2cs) of the beat frequency to the leading-order Brillouin frequency satisfies f_B/f − 1 = −β(1 − β cos θ)/[(1 − β²) cos θ]. -/
theorem beat_frequency_relative_deviation_from_brillouin_frequency (bs cs ys : ℝ) (hbs : 0 < bs) (hcs : 0 < cs) (hne : 1 - bs ^ 2 ≠ 0)
    (hne1 : (1 - bs ^ 2) * cs ≠ 0) (eys : ys = 2 * (cs - bs) / (1 - bs ^ 2)) :
    ys / (2 * cs) - 1 = (-bs) * (1 - bs * cs) / ((1 - bs ^ 2) * cs) := by
  subst eys
  field_simp
  ring

end BrillouinOscillationsInPicosecondUltrasonicsFresnel
